import Mathlib

/-!
# Operator counts for the body rank of the coupled-cluster transformed Hamiltonian

In coupled-cluster theory a Hamiltonian H is transformed to exp(−T) H exp(T), a series of nested commutators with T. The cluster operator T consists of pure excitations out of one determinant, with highest rank m, so its strings have at most 2m fermion operators. H is at most nu-body (nu = 2 for electron pair interactions), so its strings have at most 2·nu operators, and the series stops after at most 2·nu commutators. Each commutator replaces one operator by at most 2m − 1 operators. Equivalently, in Wick's theorem each factor T is contracted with H at least once, and each contraction removes two operators. The body rank of a number-conserving string is half its length. The theorems check only the arithmetic of these counts, with m and nu taken as positive real numbers.
-/

open Real

namespace OperatorCountsForTheBodyRank

/-- For a two-body Hamiltonian, a string of 4 operators that gains 2m − 2 operators in each of four commutators has half-length (4 + 4(2m − 2))/2 = 4m − 2. -/
theorem two_body_rank_count_after_four_commutators (m : ℝ) (hm : 0 < m) :
    (4 + 4 * (2 * m - 2)) / 2 = 4 * m - 2 := by
  ring

/-- Take 2·nu operators from the Hamiltonian and 2m from each of 2·nu cluster factors, and remove two for each of 2·nu contractions. Half the remaining number equals nu·(2m − 1). -/
theorem nu_body_rank_count_after_contractions (m nu : ℝ) (hm : 0 < m) (hnu : 0 < nu) :
    (2 * nu + 2 * m * 2 * nu - 2 * 2 * nu) / 2 = nu * (2 * m - 1) := by
  ring

end OperatorCountsForTheBodyRank
